import Mathlib

/-!
# Virial defect and energy rise under a common scaling of an atom's orbitals

An atom or ion with nuclear charge Z, such as F⁻, is described by one Slater determinant with nonrelativistic Coulomb interactions, in atomic units. Its orthonormal orbitals have fixed shapes and share an inverse-length scale z, each being z^(3/2) φ(z r). The kinetic energy is then T = ta·z², the electron–nucleus attraction is V_ne = −Zμz, and the electron repulsion including exchange is V_ee = γz, where ta, μ and γ do not depend on z. Thus ta is the kinetic energy at z = 1, and bb = Zμ − γ is minus the total potential energy at z = 1.

The theorems take the total energy E(z) = ta·z² − bb·z as given and assume that z, ta and bb are positive. The optimal scale is z₀ = bb/(2·ta). The virial defect W = 2T + V_ne + V_ee equals z·dE/dz.
-/

open Real

namespace VirialDefectAndEnergyRiseUnder

/-- For the energy E(z) = ta·z² − bb·z, the virial defect z·dE/dz equals 2·ta·z·(z − z₀), where z₀ = bb/(2·ta). -/
theorem virial_defect_in_terms_of_scale_displacement (z ta bb : ℝ) (hz : 0 < z) (hta : 0 < ta) (hbb : 0 < bb) :
    z * deriv (fun z ↦ ta * z ^ 2 - bb * z) z = 2 * ta * z * (z - bb / (2 * ta)) := by
  have hder : HasDerivAt (fun z ↦ ta * z ^ 2 - bb * z) _ z :=
    (((hasDerivAt_id' _).fun_pow 2).const_mul ta).fun_sub ((hasDerivAt_id' _).const_mul bb)
  rw [hder.deriv]
  field_simp
  ring

/-- The energy at scale z minus the energy at the optimal scale z₀ = bb/(2·ta) equals ta·(z − z₀)². -/
theorem energy_rise_is_quadratic_in_scale_displacement (z ta bb : ℝ) (hz : 0 < z) (hta : 0 < ta) (hbb : 0 < bb) :
    ta * z ^ 2 - bb * z - (ta * (bb / (2 * ta)) ^ 2 - bb * (bb / (2 * ta))) = ta * (z - bb / (2 * ta)) ^ 2 := by
  field_simp
  ring

end VirialDefectAndEnergyRiseUnder
